import Mathlib

/-!
# Surface displacement and radius gain in cyclic etching of carbon

A recess in carbon is etched in cycles by oxygen radicals and a vertical ion beam. The normal into the solid makes the angle th with the downward vertical; in (horizontal, downward) components it is n = (sin th, cos th), with tangent t = (cos th, −sin th). Each cycle advances the surface along n by V(th). At fixed th, a surface point then moves by V n + V′ t and the radius of curvature gains G = V + V″; primes denote derivatives in th. Radicals remove the thickness ji everywhere. In the cosine law, V is Vc = ji + jv cos th, with jv the thickness ions remove from a horizontal surface. In the saturating law, V = ji + jv(1 − exp(−js cos th)), jv is instead the oxidised layer's thickness, and js is ion fluence times the area one ion clears.
-/

open Real

namespace SurfaceDisplacementAndRadiusGainIn

/-- Under the cosine law, the horizontal displacement per cycle of the point with normal angle th, Vc sin th + Vc′ cos th, equals ji sin th. It does not depend on the directional amplitude jv. -/
theorem cosine_law_horizontal_displacement (th ji jv Vc : ℝ) (hji : 0 < ji) (hjv : 0 < jv) (eVc : Vc = ji + jv * cos th) :
    Vc * sin th + deriv (fun th ↦ ji + jv * cos th) th * cos th = ji * sin th := by
  subst eVc
  have hder : HasDerivAt (fun th ↦ ji + jv * cos th) _ th :=
    ((hasDerivAt_id' _).cos.const_mul jv).const_add ji
  rw [hder.deriv]
  ring

/-- The radius gain per cycle of the saturating law, taken as G = ji + jv[1 − exp(−js cos th)(1 + js cos th + js² sin² th)], has the derivative −jv js² sin th (3 cos th + js sin² th) exp(−js cos th) with respect to the normal angle th. -/
theorem saturating_law_radius_gain_angular_derivative (th ji jv js : ℝ) (hji : 0 < ji) (hjv : 0 < jv) (hjs : 0 < js) :
    deriv (fun th ↦ ji + jv * (1 - exp ((-js) * cos th) * (1 + js * cos th + js ^ 2 * (sin th) ^ 2))) th = (-jv) * js ^ 2 * sin th * (3 * cos th + js * (sin th) ^ 2) * exp ((-js) * cos th) := by
  have hder : HasDerivAt (fun th ↦ ji + jv * (1 - exp ((-js) * cos th) * (1 + js * cos th + js ^ 2 * (sin th) ^ 2))) _ th :=
    (((((hasDerivAt_id' _).cos.const_mul (-js)).exp.fun_mul ((((hasDerivAt_id' _).cos.const_mul js).const_add 1).fun_add (((hasDerivAt_id' _).sin.fun_pow 2).const_mul (js ^ 2)))).const_sub 1).const_mul jv).const_add ji
  rw [hder.deriv]
  ring

end SurfaceDisplacementAndRadiusGainIn
